import Mathlib

/-!
# Coupling capacitance of a lined air gap

Two plane, parallel conducting walls of area A face each other across a gap of width g. Each wall carries a dielectric liner, and air fills the middle. The fields are static, fringing is neglected, the liners are linear, isotropic and uniform, and the gap holds no free charge.

k is the relative permittivity of the liners, and f is the fraction of the gap width taken up by air. In units of ε₀A/g, the capacitance of the lined gap is k / (1 + (k - 1) * f), and that of the same gap filled with liner material is k. Their ratio is 1 / (1 + (k - 1) * f).

In the side-by-side arrangement, air takes up the fraction f of the area instead, and each material reaches from wall to wall. Its capacitance in the same units is f + (1 - f) * k.
-/

open Real

namespace CouplingCapacitanceOfALinedAir

/-- The capacitance of the side-by-side arrangement divided by that of the lined gap, at the same air fraction f, equals 1 + (k - 1)² f (1 - f) / k. -/
theorem side_by_side_to_lined_capacitance_ratio (k f : ℝ) (hk : 0 < k) (hf : 0 < f) :
    (f + (1 - f) * k) * (1 + (k - 1) * f) / k = 1 + (k - 1) ^ 2 * f * (1 - f) / k := by
  field_simp
  ring

/-- The derivative of the ratio of lined to filled capacitance with respect to the air fraction f, at fixed k, is -(k - 1) / (1 + (k - 1) f)². -/
theorem deriv_lined_to_filled_ratio_wrt_air_fraction (k f : ℝ) (hk : 0 < k) (hf : 0 < f) (hne : 1 + (k - 1) * f ≠ 0)
    (hne1 : (1 + (k - 1) * f) ^ 2 ≠ 0) :
    deriv (fun f ↦ 1 / (1 + (k - 1) * f)) f = (-(k - 1)) / (1 + (k - 1) * f) ^ 2 := by
  have hder : HasDerivAt (fun f ↦ 1 / (1 + (k - 1) * f)) _ f :=
    (hasDerivAt_const _ 1).fun_div (((hasDerivAt_id' _).const_mul (k - 1)).const_add 1) hne
  rw [hder.deriv]
  ring

/-- The derivative of the ratio of lined to filled capacitance with respect to the liner permittivity k, at fixed f, is -f / (1 + (k - 1) f)². -/
theorem deriv_lined_to_filled_ratio_wrt_permittivity (k f : ℝ) (hk : 0 < k) (hf : 0 < f) (hne : 1 + (k - 1) * f ≠ 0)
    (hne1 : (1 + (k - 1) * f) ^ 2 ≠ 0) :
    deriv (fun k ↦ 1 / (1 + (k - 1) * f)) k = (-f) / (1 + (k - 1) * f) ^ 2 := by
  have hder : HasDerivAt (fun k ↦ 1 / (1 + (k - 1) * f)) _ k :=
    (hasDerivAt_const _ 1).fun_div ((((hasDerivAt_id' _).sub_const 1).mul_const f).const_add 1) hne
  rw [hder.deriv]
  ring

/-- The derivative of the lined gap's capacitance, in units of ε₀A/g, with respect to the liner permittivity k at fixed f is (1 - f) / (1 + (k - 1) f)². -/
theorem deriv_lined_capacitance_wrt_permittivity (k f : ℝ) (hk : 0 < k) (hf : 0 < f) (hne : 1 + (k - 1) * f ≠ 0)
    (hne1 : (1 + (k - 1) * f) ^ 2 ≠ 0) :
    deriv (fun k ↦ k / (1 + (k - 1) * f)) k = (1 - f) / (1 + (k - 1) * f) ^ 2 := by
  have hder : HasDerivAt (fun k ↦ k / (1 + (k - 1) * f)) _ k :=
    (hasDerivAt_id' _).fun_div ((((hasDerivAt_id' _).sub_const 1).mul_const f).const_add 1) hne
  rw [hder.deriv]
  ring

end CouplingCapacitanceOfALinedAir
